import Mathlib

/-!
# Rigid displacement and response poles: two steps toward the zero-force sum rule

The zero-force sum rule for the exchange–correlation kernel can be derived by rigidly accelerating a ground state, or from momentum balance and the symmetry of the density response function. One identity from each route follows, in atomic units, with w a real positive frequency.

In the first, x is a one-dimensional position and ph = 1/cosh x is an example orbital with density ph². The orbital is displaced by X(t) = a cos(wt) and multiplied by the phase exp(i x dX/dt). To first order in a, pp = −d(ph)/dx + w·x·ph and pm = −d(ph)/dx − w·x·ph are the coefficients of (a/2)exp(−iwt) and (a/2)exp(iwt). The density change is then a cos(wt)·ph·(pp + pm).

In the second, Om is an excitation energy. In first-order perturbation theory, each excitation contributes to the response function a product of real transition densities times 1/(w − Om) − 1/(w + Om).
-/

open Real

namespace RigidDisplacementAndResponsePolesTwo

/-- For the orbital ph = 1/cosh x, the first-order density change per unit displacement, ph·(pp + pm), equals minus the x-derivative of the density 1/cosh² x at every positive frequency w. -/
theorem rigid_shift_density_change_eq_neg_density_gradient (x w ph pm pp : ℝ) (hw : 0 < w) (eph : ph = 1 / cosh x)
    (epm : pm = (-deriv (fun x ↦ 1 / cosh x) x) - w * x * ph)
    (epp : pp = (-deriv (fun x ↦ 1 / cosh x) x) + w * x * ph) :
    ph * (pp + pm) = -deriv (fun x ↦ (1 / cosh x) ^ 2) x := by
  subst epp epm eph
  have hder1 : HasDerivAt (fun x ↦ 1 / cosh x) _ x :=
    (hasDerivAt_const _ 1).fun_div (hasDerivAt_id' _).cosh (by positivity)
  have hder2 : HasDerivAt (fun x ↦ (1 / cosh x) ^ 2) _ x :=
    ((hasDerivAt_const _ 1).fun_div (hasDerivAt_id' _).cosh (by positivity)).fun_pow 2
  rw [hder1.deriv, hder2.deriv]
  ring

/-- For a positive frequency w different from the positive excitation energy Om, the resonant term 1/(w − Om) and the antiresonant term −1/(w + Om) add up to 2·Om/(w² − Om²). -/
theorem resonant_and_antiresonant_terms_combine (w Om : ℝ) (hw : 0 < w) (hOm : 0 < Om) (hne : w - Om ≠ 0) (hne1 : w ^ 2 - Om ^ 2 ≠ 0) :
    1 / (w - Om) - 1 / (w + Om) = 2 * Om / (w ^ 2 - Om ^ 2) := by
  field_simp
  ring

end RigidDisplacementAndResponsePolesTwo
